# The second-order g tensor of an x²−y² orbital in a tetragonal field

The orbital angular momentum is modelled here as a differential operator on explicit quadratic polynomials, so its 5×5 matrices follow from differentiation. The spin is treated more abstractly: its three components are elements of an arbitrary complex algebra, and the g tensor is read off from an effective Hamiltonian of second order. That second-order expression is taken as the definition of the model and is not derived from the full Hamiltonian.

Let $\Delta$, $\Delta'$ and $\Delta''$ be the energies of xy, of the pair xz, yz, and of z² above a ground orbital x²−y², and let $\lambda$ be the spin–orbit constant. The formulas require $\Delta$ and $\Delta'$ to be nonzero; their perturbative meaning also requires $\Delta''\ne0$, so that the ground orbital is not degenerate. The claim is

$$\Lambda=\mathrm{diag}\left(\frac1{\Delta'},\frac1{\Delta'},\frac4\Delta\right),\qquad g_\perp=2-\frac{2\lambda}{\Delta'},\qquad g_\parallel=2-\frac{8\lambda}{\Delta},$$

where $g=2-2\lambda\Lambda$ and $\Lambda$ is the sum over excited orbitals defined below.

## From derivatives to the g values

Number the orbitals from zero:

$$d_0=\tfrac{\sqrt3}{6}(2z^2-x^2-y^2),\quad d_1=\tfrac12(x^2-y^2),\quad d_2=xy,\quad d_3=xz,\quad d_4=yz.$$

They are mutually orthogonal over the unit sphere, and each has mean square $1/15$ there. A common factor $\sqrt{15}$ makes them orthonormal in this average and leaves the matrices unchanged.

Write $R=r\times\nabla$, so that $L=-iR$ in units of $\hbar$. The components are $R_x=y\partial_z-z\partial_y$, $R_y=z\partial_x-x\partial_z$ and $R_z=x\partial_y-y\partial_x$. Differentiation gives

| | $d_0$ | $d_1$ | $d_2$ | $d_3$ | $d_4$ |
|---|---|---|---|---|---|
| $R_x$ | $\sqrt3\,d_4$ | $d_4$ | $-d_3$ | $d_2$ | $-\sqrt3\,d_0-d_1$ |
| $R_y$ | $-\sqrt3\,d_3$ | $d_3$ | $d_4$ | $\sqrt3\,d_0-d_1$ | $-d_2$ |
| $R_z$ | $0$ | $-2d_2$ | $2d_1$ | $-d_4$ | $d_3$ |

For example, $R_xd_4=y^2-z^2=-\sqrt3\,d_0-d_1$. The coefficients of $R_ad_j$ form column $j$ of a real matrix $G_a$, and $(L_a)_{ij}=-i(G_a)_{ij}$.

In the commutator of $R_x$ and $R_y$ the second derivatives cancel, which leaves $[R_x,R_y]=y\partial_x-x\partial_y=-R_z$. Hence $[L_x,L_y]=-[R_x,R_y]=R_z=iL_z$, and the other two relations follow by cyclic permutation.

For a ground orbital $k$ with energies $E_n$, define

$$\Lambda_{ab}=\sum_{n\ne k}\frac{(L_a)_{kn}(L_b)_{nk}}{E_n-E_k}.$$

The table shows that $G_a$ is antisymmetric, so $(L_a)_{kn}(L_b)_{nk}=-(G_a)_{kn}(G_b)_{nk}=(G_a)_{kn}(G_b)_{kn}$. Thus $\Lambda$ is real and symmetric. Antisymmetry also gives $(L_a)_{kk}=0$: the orbital moment is quenched in first order.

Let $B$ be the field multiplied by the Bohr magneton. The perturbation is $\lambda L\cdot S+B\cdot(L+2S)=L\cdot W+2B\cdot S$, with $W=\lambda S+B$. The term $2B\cdot S$ does not change the orbital, so up to second order it enters only through its first-order term, and the second-order contribution is $-\sum_{ab}\Lambda_{ab}W_aW_b$. Expanding the product,

$$W_aW_b=\lambda^2S_aS_b+\lambda(B_aS_b+B_bS_a)+B_aB_b.$$

The symmetry of $\Lambda$ makes the two mixed terms equal after summation, so

$$H_{\rm eff}=B\cdot(2-2\lambda\Lambda)\cdot S-\lambda^2\,S\cdot\Lambda\cdot S-B\cdot\Lambda\cdot B.$$

For $k=1$, row 1 of $G_x$ has only the entry $-1$ at yz, row 1 of $G_y$ only $-1$ at xz, and row 1 of $G_z$ only $2$ at xy. The three components reach different orbitals, so the off-diagonal elements of $\Lambda$ vanish. The squares $1,1,4$ over the corresponding gaps give the stated diagonal. No component of $L$ connects x²−y² directly to z², so $\Delta''$ drops out at second order.

If $\lambda<0$ and the gaps are positive, then $g_\perp>2$. Moreover $g_\parallel>g_\perp$ exactly when $4/\Delta>1/\Delta'$, that is, when $\Delta<4\Delta'$. A negative $\lambda$ describes a single hole in the d shell, with the levels read as hole energies. In this pure-d, second-order model, the result relates the g anisotropy seen in the magnetic resonance of square-planar copper(II) to crystal-field gaps.

## The orbitals and their matrices in Lean

```lean
import Mathlib

open Complex Matrix

namespace DOrbitalZeeman

noncomputable section
```

The index of `dOrb` runs through z², x²−y², xy, xz, yz, as in the table.

```lean
/-- The real d functions z², x²-y², xy, xz, yz, in this order, with a common normalisation. -/
def dOrb (j : Fin 5) (x y z : ℝ) : ℝ :=
  ![√3 / 6 * (2 * z ^ 2 - x ^ 2 - y ^ 2), (x ^ 2 - y ^ 2) / 2, x * y, x * z, y * z] j
```

`rCrossGrad` uses Mathlib's derivative in one variable with the other two held fixed. Its index 0, 1, 2 stands for x, y, z.

```lean
/-- The Cartesian components of r × ∇ acting on a real function. -/
def rCrossGrad (a : Fin 3) (f : ℝ → ℝ → ℝ → ℝ) (x y z : ℝ) : ℝ :=
  ![y * deriv (fun t => f x y t) z - z * deriv (fun t => f x t z) y,
    z * deriv (fun t => f t y z) x - x * deriv (fun t => f x y t) z,
    x * deriv (fun t => f x t z) y - y * deriv (fun t => f t y z) x] a

/-- The orbital angular momentum L = -i r × ∇, in units of ħ. -/
def angMom (a : Fin 3) (f : ℝ → ℝ → ℝ → ℝ) (x y z : ℝ) : ℂ :=
  -I * (rCrossGrad a f x y z : ℂ)
```

The real matrices are written out explicitly, and `L` multiplies them by $-i$.

```lean
/-- The real 5 × 5 matrices of r × ∇ in the d basis. -/
def G : Fin 3 → Matrix (Fin 5) (Fin 5) ℝ :=
  ![!![0, 0, 0, 0, -√3; 0, 0, 0, 0, -1; 0, 0, 0, 1, 0; 0, 0, -1, 0, 0; √3, 1, 0, 0, 0],
    !![0, 0, 0, √3, 0; 0, 0, 0, -1, 0; 0, 0, 0, 0, -1; -√3, 1, 0, 0, 0; 0, 0, 1, 0, 0],
    !![0, 0, 0, 0, 0; 0, 0, 2, 0, 0; 0, -2, 0, 0, 0; 0, 0, 0, 0, 1; 0, 0, 0, -1, 0]]

/-- The 5 × 5 matrices of the orbital angular momentum in the d basis. -/
def L (a : Fin 3) : Matrix (Fin 5) (Fin 5) ℂ := Matrix.of fun i j => -I * (G a i j : ℂ)
```

Each orbital is at most quadratic in each coordinate. For such a function $f(t)=at^2+bt+c$, the derivative $2as+b$ equals $(f(s+1)-f(s-1))/2$ exactly. The next lemma proves this; its hypothesis says that $f$ is the quadratic fixed by its values at $-1,0,1$.

```lean
/-- The derivative of a quadratic function is its symmetric difference quotient of unit step. -/
theorem deriv_of_quadratic (f : ℝ → ℝ)
    (h : ∀ t, f t = ((f 1 + f (-1)) / 2 - f 0) * t ^ 2 + (f 1 - f (-1)) / 2 * t + f 0) (s : ℝ) :
    deriv f s = (f (s + 1) - f (s - 1)) / 2 := by
  obtain ⟨a, b, c, h'⟩ : ∃ a b c : ℝ, ∀ t, f t = a * t ^ 2 + b * t + c := ⟨_, _, _, h⟩
  have hd : HasDerivAt f (2 * a * s + b) s := by
    rw [funext h']
    exact ((((hasDerivAt_pow 2 s).const_mul a).fun_add
      ((hasDerivAt_id' s).const_mul b)).add_const c).congr_deriv (by norm_num; ring)
  rw [hd.deriv, h' (s + 1), h' (s - 1)]
  ring
```

The differential operator can now be compared with the matrices. `L_represents` states that $L_ad_j=\sum_i(L_a)_{ij}d_i$ at every point of space. The proof replaces the three partial derivatives by difference quotients and checks the fifteen entries of the table as polynomial identities, using $\sqrt3^2=3$ where z² appears. The factor $-i$ is then carried through the sum.

```lean
/-- The matrices `L a` represent the differential operator -i r × ∇ on the d functions. -/
theorem L_represents (a : Fin 3) (j : Fin 5) (x y z : ℝ) :
    angMom a (dOrb j) x y z = ∑ i, L a i j * (dOrb i x y z : ℂ) := by
  have dx := deriv_of_quadratic (fun t => dOrb j t y z)
    (by intro t; fin_cases j <;> dsimp [dOrb] <;> ring) x
  have dy := deriv_of_quadratic (fun t => dOrb j x t z)
    (by intro t; fin_cases j <;> dsimp [dOrb] <;> ring) y
  have dz := deriv_of_quadratic (fun t => dOrb j x y t)
    (by intro t; fin_cases j <;> dsimp [dOrb] <;> ring) z
  have h3 : √3 ^ 2 = (3 : ℝ) := Real.sq_sqrt (by norm_num)
  have hreal : rCrossGrad a (dOrb j) x y z = ∑ i, G a i j * dOrb i x y z := by
    simp only [rCrossGrad, dx, dy, dz, Fin.sum_univ_five]
    fin_cases a <;> fin_cases j <;>
      simp only [G, dOrb, Fin.isValue, Fin.zero_eta, Fin.mk_one, Fin.reduceFinMk,
        Matrix.of_apply, Matrix.cons_val, Matrix.cons_val_zero, Matrix.cons_val_one] <;>
      first
      | ring1
      | linear_combination ((2 * z ^ 2 - x ^ 2 - y ^ 2) / 6) * h3
      | linear_combination (-(2 * z ^ 2 - x ^ 2 - y ^ 2) / 6) * h3
  rw [angMom, hreal, Complex.ofReal_sum, Finset.mul_sum]
  refine Finset.sum_congr rfl fun i _ => ?_
  simp only [L, Matrix.of_apply]
  push_cast
  ring
```

This theorem fixes expansion coefficients. Reading them as matrix elements $\langle i|L_a|j\rangle$ uses the orthonormality noted above, which the file does not prove.

## Commutators and antisymmetry

`L_comm` contains all three commutation relations. Its auxiliary statement `key` is the hand argument that $[G_a,G_b]=-G_c$ implies $[L_a,L_b]=iL_c$, with `I_sq` supplying $i^2=-1$. The real commutators are then verified entry by entry from the matrices, where the hand derivation used the differential operators.

```lean
/-- The d-shell matrices obey [Lx, Ly] = i Lz and its cyclic permutations. -/
theorem L_comm : L 0 * L 1 - L 1 * L 0 = I • L 2 ∧ L 1 * L 2 - L 2 * L 1 = I • L 0 ∧
    L 2 * L 0 - L 0 * L 2 = I • L 1 := by
  -- reduce to the commutators of the real generators
  have key : ∀ a b c, G a * G b - G b * G a = -G c → L a * L b - L b * L a = I • L c := by
    intro a b c h
    ext i j
    have hm : ∀ a b, (L a * L b) i j = -(((G a * G b) i j : ℝ) : ℂ) := by
      intro a b
      rw [Matrix.mul_apply, Matrix.mul_apply, Complex.ofReal_sum, ← Finset.sum_neg_distrib]
      refine Finset.sum_congr rfl fun n _ => ?_
      simp only [L, Matrix.of_apply]
      push_cast
      linear_combination ((G a i n : ℂ) * (G b n j : ℂ)) * I_sq
    have h1 : (G a * G b) i j - (G b * G a) i j = -G c i j := by
      rw [← Matrix.sub_apply, h, Matrix.neg_apply]
    have h2 : (((G a * G b) i j : ℝ) : ℂ) - (((G b * G a) i j : ℝ) : ℂ) = -(G c i j : ℂ) := by
      exact_mod_cast h1
    rw [Matrix.sub_apply, hm, hm, Matrix.smul_apply]
    simp only [L, Matrix.of_apply, smul_eq_mul]
    linear_combination -h2 + (G c i j : ℂ) * I_sq
  refine ⟨key 0 1 2 ?_, key 1 2 0 ?_, key 2 0 1 ?_⟩ <;> ext i j <;>
    simp only [Matrix.sub_apply, Matrix.neg_apply, Matrix.mul_apply, Fin.sum_univ_five] <;>
    fin_cases i <;> fin_cases j <;> simp [G] <;> norm_num

/-- The real generators are antisymmetric. -/
theorem G_antisymm (a : Fin 3) (i j : Fin 5) : G a j i = -G a i j := by
  fin_cases a <;> fin_cases i <;> fin_cases j <;> simp [G]
```

## The tensor Λ and the effective Hamiltonian

`Lam E k` accepts any five energies and any ground orbital `k`. Lean sets division by zero to zero, so the formula returns a value even at a degeneracy. It has its perturbative meaning only when no other orbital is degenerate with `k`. This includes orbitals that $L$ does not couple to `k` directly: z² and x²−y², if degenerate, can be mixed in second order through xz and yz.

```lean
/-- The tensor Λ_ab = Σ ⟨k|L_a|n⟩⟨n|L_b|k⟩ / (E_n - E_k), summed over the orbitals n ≠ k. -/
def Lam (E : Fin 5 → ℝ) (k : Fin 5) : Matrix (Fin 3) (Fin 3) ℂ :=
  Matrix.of fun a b => ∑ n, if n = k then 0 else L a k n * L b n k / ((E n : ℂ) - E k)
```

`gTensor` is defined as $2-2\lambda\Lambda$, with the free-electron value rounded to 2. Its role as the coefficient of $B$ and $S$ is established by `effHam_eq` below.

```lean
/-- The g tensor g = 2 - 2λΛ. -/
def gTensor (E : Fin 5 → ℝ) (k : Fin 5) (lam : ℝ) : Matrix (Fin 3) (Fin 3) ℂ :=
  Matrix.of fun a b => (if a = b then 2 else 0) - 2 * lam * Lam E k a b
```

`Lam_eq` rewrites $\Lambda$ as a real sum, using antisymmetry to turn $(G_b)_{nk}$ into $-(G_b)_{kn}$.

```lean
/-- Λ is real, and is given by products of the real generators. -/
theorem Lam_eq (E : Fin 5 → ℝ) (k : Fin 5) (a b : Fin 3) : Lam E k a b =
    ((∑ n, if n = k then 0 else G a k n * G b k n / (E n - E k) : ℝ) : ℂ) := by
  simp only [Lam, Matrix.of_apply]
  rw [Complex.ofReal_sum]
  refine Finset.sum_congr rfl fun n _ => ?_
  split_ifs
  · simp
  · simp only [L, Matrix.of_apply, G_antisymm b k n]
    push_cast
    linear_combination (-((G a k n : ℂ) * (G b k n : ℂ) / ((E n : ℂ) - E k))) * I_sq
```

The spin operators live in a complex algebra `A`, for instance the matrices of any spin. No commutation relations are imposed on them, because the expansion needs none. `coupling` is the orbital matrix element of $L\cdot W$, which is still an operator on the spin.

```lean
variable {A : Type*} [Ring A] [Algebra ℂ A]

/-- The orbital matrix element ⟨i|L·W|j⟩, an operator on the spin. -/
def coupling (W : Fin 3 → A) (i j : Fin 5) : A := ∑ a, L a i j • W a

/-- The second-order sum Σ ⟨k|L·W|n⟩⟨n|L·W|k⟩ / (E_n - E_k) over n ≠ k. -/
def secondOrder (E : Fin 5 → ℝ) (k : Fin 5) (W : Fin 3 → A) : A :=
  ∑ n, if n = k then 0 else (1 / ((E n : ℂ) - E k)) • (coupling W k n * coupling W n k)
```

`effHam` collects the spin Zeeman term, the first-order orbital term and the second-order sum. It gives no bound on the neglected higher orders.

```lean
/-- The spin Hamiltonian of orbital k to second order in L·(λS + B), with the spin Zeeman term 2B·S;
B is the field multiplied by the Bohr magneton, and energies are relative to E_k. -/
def effHam (E : Fin 5 → ℝ) (k : Fin 5) (lam : ℝ) (B : Fin 3 → ℝ) (S : Fin 3 → A) : A :=
  ∑ a, (2 * B a : ℂ) • S a + coupling (fun a => (lam : ℂ) • S a + (B a : ℂ) • (1 : A)) k k
    - secondOrder E k (fun a => (lam : ℂ) • S a + (B a : ℂ) • (1 : A))
```

The next theorem identifies the second-order sum with $\sum_{ab}\Lambda_{ab}W_aW_b$, keeping the order of the spin operators. It expands each product of couplings, and `module` matches the coefficients.

```lean
/-- The second-order sum is the quadratic form of Λ in the spin operators W. -/
theorem secondOrder_eq (E : Fin 5 → ℝ) (k : Fin 5) (W : Fin 3 → A) :
    secondOrder E k W = ∑ a, ∑ b, Lam E k a b • (W a * W b) := by
  simp only [secondOrder, Lam, Matrix.of_apply, Fin.sum_univ_three, Finset.sum_smul,
    ← Finset.sum_add_distrib]
  refine Finset.sum_congr rfl fun n _ => ?_
  split_ifs
  · simp
  · simp only [coupling, Fin.sum_univ_three, add_mul, mul_add, smul_mul_assoc, mul_smul_comm]
    module
```

`effHam_eq` is the Hamiltonian derived by hand, valid for every ground orbital `k`. In its proof, `hq` is the quenching of the orbital moment and `hs` is the symmetry of $\Lambda$, which merges the two mixed terms. The final `module` compares both sides as linear combinations of the $S_a$, the products $S_aS_b$ and the identity.

```lean
/-- The spin Hamiltonian is B·g·S - λ² S·Λ·S - B·Λ·B, with g = 2 - 2λΛ. -/
theorem effHam_eq (E : Fin 5 → ℝ) (k : Fin 5) (lam : ℝ) (B : Fin 3 → ℝ) (S : Fin 3 → A) :
    effHam E k lam B S = ∑ a, ∑ b, (B a * gTensor E k lam a b) • S b
      - (lam ^ 2 : ℂ) • ∑ a, ∑ b, Lam E k a b • (S a * S b)
      - (∑ a, ∑ b, B a * Lam E k a b * B b) • (1 : A) := by
  -- the orbital moment is quenched in first order
  have hq : ∀ a, L a k k = 0 := by
    intro a
    have h : G a k k = 0 := by linarith [G_antisymm a k k]
    simp [L, h]
  have hs : ∀ a b, Lam E k a b = Lam E k b a := by
    intro a b
    rw [Lam_eq, Lam_eq]
    simp only [mul_comm]
  rw [effHam, secondOrder_eq]
  simp only [coupling, hq, zero_smul, Finset.sum_const_zero, add_zero, gTensor, Matrix.of_apply,
    Fin.sum_univ_three, Fin.isValue, Fin.reduceEq, reduceIte, hs 1 0, hs 2 0, hs 2 1,
    add_mul, mul_add, smul_mul_assoc, mul_smul_comm, mul_one, one_mul]
  module
```

## The x²−y² ground orbital

The tetragonal field enters only through the list of levels, with x²−y² at zero and xz, yz degenerate.

```lean
/-- Tetragonal levels above x²-y²: Δ for xy, Δ' for xz and yz, Δ'' for z². -/
def levels (Δ Δ' Δ'' : ℝ) : Fin 5 → ℝ := ![Δ'', 0, Δ, Δ', Δ']
```

`g_x2y2` gives both tensors as full diagonal matrices, so the vanishing of the off-diagonal elements is part of the statement. It adds the relations $\Delta'(2-g_\perp)=2\lambda$ and $\Delta(2-g_\parallel)=8\lambda$, from which a gap can be obtained if $\lambda$ and a nonzero g shift are known. The proof evaluates the real sum of `Lam_eq` for each pair of components, inserts the result into `gTensor`, and clears the nonzero gaps with `field_simp`.

```lean
/-- For an x²-y² ground orbital with nonzero gaps, g is diagonal with entries 2 - 2λ/Δ' (twice) and
2 - 8λ/Δ, Λ is diag(1/Δ', 1/Δ', 4/Δ), and Δ'(2 - g_xx) = 2λ, Δ(2 - g_zz) = 8λ. -/
theorem g_x2y2 (Δ Δ' Δ'' lam : ℝ) (h : Δ ≠ 0) (h' : Δ' ≠ 0) :
    Lam (levels Δ Δ' Δ'') 1 =
      Matrix.diagonal ![((1 / Δ' : ℝ) : ℂ), ((1 / Δ' : ℝ) : ℂ), ((4 / Δ : ℝ) : ℂ)] ∧
    gTensor (levels Δ Δ' Δ'') 1 lam = Matrix.diagonal ![((2 - 2 * lam / Δ' : ℝ) : ℂ),
      ((2 - 2 * lam / Δ' : ℝ) : ℂ), ((2 - 8 * lam / Δ : ℝ) : ℂ)] ∧
    Δ' * (2 - gTensor (levels Δ Δ' Δ'') 1 lam 0 0) = 2 * lam ∧
    Δ * (2 - gTensor (levels Δ Δ' Δ'') 1 lam 2 2) = 8 * lam := by
  have hL : Lam (levels Δ Δ' Δ'') 1 =
      Matrix.diagonal ![((1 / Δ' : ℝ) : ℂ), ((1 / Δ' : ℝ) : ℂ), ((4 / Δ : ℝ) : ℂ)] := by
    ext a b
    rw [Lam_eq]
    fin_cases a <;> fin_cases b <;> simp [G, levels, Fin.sum_univ_five]
    norm_num
  have hg : gTensor (levels Δ Δ' Δ'') 1 lam = Matrix.diagonal ![((2 - 2 * lam / Δ' : ℝ) : ℂ),
      ((2 - 2 * lam / Δ' : ℝ) : ℂ), ((2 - 8 * lam / Δ : ℝ) : ℂ)] := by
    ext a b
    simp only [gTensor, Matrix.of_apply, hL]
    fin_cases a <;> fin_cases b <;> simp <;> ring
  have e1 : Δ' * (2 - (2 - 2 * lam / Δ')) = 2 * lam := by
    rw [sub_sub_cancel]; field_simp
  have e2 : Δ * (2 - (2 - 8 * lam / Δ)) = 8 * lam := by
    rw [sub_sub_cancel]; field_simp
  refine ⟨hL, hg, ?_, ?_⟩
  · rw [hg, Matrix.diagonal_apply_eq]
    change (Δ' : ℂ) * (2 - ((2 - 2 * lam / Δ' : ℝ) : ℂ)) = 2 * lam
    exact_mod_cast e1
  · rw [hg, Matrix.diagonal_apply_eq]
    change (Δ : ℂ) * (2 - ((2 - 8 * lam / Δ : ℝ) : ℂ)) = 8 * lam
    exact_mod_cast e2
```

The last theorem treats negative $\lambda$ and positive gaps. Since `gTensor` has complex entries, the inequalities are stated for real parts; `g_x2y2` shows that these entries are real. The step `hiff` is the equivalence of $1/\Delta'<4/\Delta$ and $\Delta<4\Delta'$, and the sign of $\lambda$ carries it over to the g values.

```lean
/-- For λ < 0 and positive gaps, g_xx exceeds 2, and g_zz exceeds g_xx exactly when Δ < 4Δ'. -/
theorem g_anisotropy (Δ Δ' Δ'' lam : ℝ) (h : 0 < Δ) (h' : 0 < Δ') (hl : lam < 0) :
    2 < (gTensor (levels Δ Δ' Δ'') 1 lam 0 0).re ∧
    ((gTensor (levels Δ Δ' Δ'') 1 lam 0 0).re < (gTensor (levels Δ Δ' Δ'') 1 lam 2 2).re ↔
      Δ < 4 * Δ') := by
  have hg := (g_x2y2 Δ Δ' Δ'' lam h.ne' h'.ne').2.1
  have g0 : (gTensor (levels Δ Δ' Δ'') 1 lam 0 0).re = 2 - 2 * lam * (1 / Δ') := by
    rw [hg, Matrix.diagonal_apply_eq]
    change 2 - 2 * lam / Δ' = _
    ring
  have g2 : (gTensor (levels Δ Δ' Δ'') 1 lam 2 2).re = 2 - 2 * lam * (4 / Δ) := by
    rw [hg, Matrix.diagonal_apply_eq]
    change 2 - 8 * lam / Δ = _
    ring
  have hp : 0 < 1 / Δ' := by positivity
  have hiff : 1 / Δ' < 4 / Δ ↔ Δ < 4 * Δ' := by
    rw [div_lt_div_iff₀ h' h, one_mul]
  rw [g0, g2, ← hiff]
  refine ⟨by nlinarith, fun hlt => ?_, fun hlt => by nlinarith⟩
  by_contra hn
  nlinarith [not_lt.mp hn]

end

end DOrbitalZeeman
```

```lean
#print axioms DOrbitalZeeman.L_comm
#print axioms DOrbitalZeeman.secondOrder_eq
#print axioms DOrbitalZeeman.effHam_eq
#print axioms DOrbitalZeeman.g_anisotropy
```

```
'DOrbitalZeeman.L_comm' depends on axioms: [propext, Classical.choice, Quot.sound]
'DOrbitalZeeman.secondOrder_eq' depends on axioms: [propext, Classical.choice, Quot.sound]
'DOrbitalZeeman.effHam_eq' depends on axioms: [propext, Classical.choice, Quot.sound]
'DOrbitalZeeman.g_anisotropy' depends on axioms: [propext, Classical.choice, Quot.sound]
```
